import Mathlib

/-!
# Bulk and sheath-edge composition in an electronegative plasma

A collector sits in a plasma of electrons, negative ions and one kind of positive ion. Electrons and negative ions follow Boltzmann relations with uniform temperatures. The positive ions start from rest in the bulk and fall freely, without collisions, through a quasineutral presheath. A candidate sheath edge is a point where the positive-ion flux density is stationary with respect to the potential drop.

The symbol q is the electron temperature divided by the negative-ion temperature, and y is the ratio of negative-ion density to electron density at the candidate edge. The same density ratio in the bulk then has the natural logarithm log y + (q − 1)(1 + y)/(2(1 + qy)). Its slope with respect to log y vanishes where 2q²y² − ((q − 1)² − 4q)y + 2 = 0; the roots y > 0 are called folds.
-/

open Real

namespace BulkAndSheathEdgeCompositionIn

/-- For positive y and q, the derivative of the logarithm of the bulk density ratio with respect to y, multiplied by y, is 1 − (q − 1)²y/(2(1 + qy)²). This is the logarithmic slope of the bulk ratio against the edge ratio. -/
theorem log_slope_of_bulk_ratio_against_edge_ratio (y q : ℝ) (hy : 0 < y) (hq : 0 < q) :
    y * deriv (fun y ↦ log y + (q - 1) * (1 + y) / (2 * (1 + q * y))) y = 1 - (q - 1) ^ 2 * y / (2 * (1 + q * y) ^ 2) := by
  have hder : HasDerivAt (fun y ↦ log y + (q - 1) * (1 + y) / (2 * (1 + q * y))) _ y :=
    ((hasDerivAt_id' _).log (by positivity)).fun_add ((((hasDerivAt_id' _).const_add 1).const_mul (q - 1)).fun_div ((((hasDerivAt_id' _).const_mul q).const_add 1).const_mul 2) (by positivity))
  rw [hder.deriv]
  field_simp
  ring

/-- The discriminant of the quadratic equation for the folds, ((q − 1)² − 4q)² − 16q², equals (q − 1)²(q² − 10q + 1). -/
theorem discriminant_of_fold_equation_factors (q : ℝ) (hq : 0 < q) :
    ((q - 1) ^ 2 - 4 * q) ^ 2 - 16 * q ^ 2 = (q - 1) ^ 2 * (q ^ 2 - 10 * q + 1) := by
  ring

end BulkAndSheathEdgeCompositionIn
